import Mathlib

/-!
# Capillary condensation in a cylindrical pore: curvature and Kelvin humidity of the gas core

A long cylindrical pore in silica, open at both ends, sits in humid air. Its completely wetted wall carries a bound water layer around a gas core of radius s, whose surface is assumed to stay cylindrical until filling starts. The air is an ideal gas mixture at temperature T. The water is incompressible, with constant surface tension γ and molar volume Vₘ. The Kelvin equation ln x = −ℓκ gives the equilibrium relative humidity x over a surface with sum of principal curvatures κ, where ℓ = γVₘ/(RT) is the Kelvin length and R the gas constant. For the core, κ = 1/s.

In the first theorem, L is the core's length, so 2πsL is its lateral area and πs²L its volume. In the second, L is the Kelvin length ℓ, so exp(−L/s) is the equilibrium relative humidity. All derivatives are with respect to s.
-/

open Real

namespace CapillaryCondensationInACylindricalPore

/-- For a cylindrical core of radius s > 0 and fixed length L > 0, the derivative of the lateral area with respect to s, divided by the nonzero derivative of the volume with respect to s, equals 1/s. -/
theorem cylinder_area_change_per_volume_change_eq_inverse_radius (s L : ℝ) (hs : 0 < s) (hL : 0 < L) (hne : deriv (fun s ↦ π * s ^ 2 * L) s ≠ 0) :
    deriv (fun s ↦ 2 * π * s * L) s / deriv (fun s ↦ π * s ^ 2 * L) s = 1 / s := by
  have hder1 : HasDerivAt (fun s ↦ 2 * π * s * L) _ s :=
    ((hasDerivAt_id' _).const_mul (2 * π)).mul_const L
  have hder2 : HasDerivAt (fun s ↦ π * s ^ 2 * L) _ s :=
    (((hasDerivAt_id' _).fun_pow 2).const_mul π).mul_const L
  rw [hder1.deriv, hder2.deriv]
  field_simp
  ring

/-- For core radius s > 0 and Kelvin length L > 0, the equilibrium relative humidity exp(−L/s) has derivative L·exp(−L/s)/s² with respect to s. -/
theorem deriv_kelvin_humidity_wrt_core_radius (s L : ℝ) (hs : 0 < s) (hL : 0 < L) :
    deriv (fun s ↦ exp ((-L) / s)) s = L * exp ((-L) / s) / s ^ 2 := by
  have hder : HasDerivAt (fun s ↦ exp ((-L) / s)) _ s :=
    ((hasDerivAt_const _ (-L)).fun_div (hasDerivAt_id' _) (by positivity)).exp
  rw [hder.deriv]
  ring

end CapillaryCondensationInACylindricalPore
